import Mathlib

/-!
# Self-interstitial undersaturation by mobile carbon

Substitutional carbon in a uniform silicon-germanium alloy moves by kick-out alone, in local equilibrium: it takes up a self-interstitial and migrates as a carbon interstitial. S is the self-interstitial concentration C_I divided by its equilibrium value C_I*. D_I is the self-interstitial diffusivity, and D_C the carbon diffusivity at S = 1, referred to substitutional carbon of concentration C_C.

First theorem: x is position divided by the length L between two carbon-free points, x = 0 and x = 1, where S is p and q. The transport ratio D_C·C_C/(D_I·C_I*) is u·sin²(πx), and S = (p + (q − p)x)/(1 + u·sin²(πx)). Fluxes are in units of D_I·C_I*/L.

Second theorem: u is C_C, de is D_C, and al is D_I·C_I*/D_C. The net interstitial flux is zero and S = 1 where carbon is absent, so S = 1/(1 + u/al).
-/

open Real

namespace SelfInterstitialUndersaturationByMobileCarbon

/-- For the given carbon profile and saturation ratio, the fluxes of self-interstitials and carbon interstitials at position x add up to p − q, the difference between the saturation ratios at the two carbon-free points. -/
theorem net_interstitial_flux_eq_end_saturation_difference (x u p q : ℝ) (hx : 0 < x) (hu : 0 < u) (hp : 0 < p) (hq : 0 < q)
    (hne : 1 + u * (sin (π * x)) ^ 2 ≠ 0) :
    (-deriv (fun x ↦ (p + (q - p) * x) / (1 + u * (sin (π * x)) ^ 2)) x) - deriv (fun x ↦ u * (sin (π * x)) ^ 2 * (p + (q - p) * x) / (1 + u * (sin (π * x)) ^ 2)) x = p - q := by
  have hder1 : HasDerivAt (fun x ↦ (p + (q - p) * x) / (1 + u * (sin (π * x)) ^ 2)) _ x :=
    (((hasDerivAt_id' _).const_mul (q - p)).const_add p).fun_div (((((hasDerivAt_id' _).const_mul π).sin.fun_pow 2).const_mul u).const_add 1) hne
  have hder2 : HasDerivAt (fun x ↦ u * (sin (π * x)) ^ 2 * (p + (q - p) * x) / (1 + u * (sin (π * x)) ^ 2)) _ x :=
    (((((hasDerivAt_id' _).const_mul π).sin.fun_pow 2).const_mul u).fun_mul (((hasDerivAt_id' _).const_mul (q - p)).const_add p)).fun_div (((((hasDerivAt_id' _).const_mul π).sin.fun_pow 2).const_mul u).const_add 1) hne
  rw [hder1.deriv, hder2.deriv]
  field_simp
  ring

/-- The derivative of de·u/(1 + u/al) with respect to the carbon concentration u is de/(1 + u/al)². This is the effective carbon diffusivity, equal to de times the square of the saturation ratio. -/
theorem effective_carbon_diffusivity_eq (u al de : ℝ) (hu : 0 < u) (hal : 0 < al) (hde : 0 < de) :
    deriv (fun u ↦ de * u / (1 + u / al)) u = de / (1 + u / al) ^ 2 := by
  have hder : HasDerivAt (fun u ↦ de * u / (1 + u / al)) _ u :=
    ((hasDerivAt_id' _).const_mul de).fun_div (((hasDerivAt_id' _).div_const al).const_add 1) (by positivity)
  rw [hder.deriv]
  ring

end SelfInterstitialUndersaturationByMobileCarbon
